import Mathlib

/-!
# Occupancy of a hole trap under pulsed gate stress

A single hole trap in a transistor's gate dielectric is either empty or holds one hole; its occupancy is the probability that it holds one. The gate bias alternates periodically between an on phase (stress), with capture only, at the constant rate 1/tc, and an off phase (recovery), with emission only, at the constant rate 1/te. Switching takes no time.

Here tc and te are the mean capture and emission times, d is the fraction of the period spent in the on phase, t is the time since the start of the phase considered, and p0 is the occupancy at that start. The length of the on phase divided by tc is u, and the length of the off phase divided by te is v. Over a whole phase, A = exp(−u) multiplies the probability of being empty (on), and B = exp(−v) multiplies the occupancy (off).
-/

open Real

namespace OccupancyOfAHoleTrapUnder

/-- In the on phase, the occupancy 1 − (1 − p0) exp(−t/tc) grows at a rate equal to the probability that the trap is empty, divided by tc. -/
theorem on_phase_occupancy_satisfies_capture_equation (t tc p0 : ℝ) (ht : 0 < t) (htc : 0 < tc) (hp0 : 0 < p0) :
    deriv (fun t ↦ 1 - (1 - p0) * exp ((-t) / tc)) t = (1 - (1 - (1 - p0) * exp ((-t) / tc))) / tc := by
  have hder : HasDerivAt (fun t ↦ 1 - (1 - p0) * exp ((-t) / tc)) _ t :=
    (((hasDerivAt_id' _).fun_neg.div_const tc).exp.const_mul (1 - p0)).const_sub 1
  rw [hder.deriv]
  ring

/-- In the off phase, the occupancy p0 exp(−t/te) falls at a rate equal to the occupancy itself divided by te. -/
theorem off_phase_occupancy_satisfies_emission_equation (t te p0 : ℝ) (ht : 0 < t) (hte : 0 < te) (hp0 : 0 < p0) :
    deriv (fun t ↦ p0 * exp ((-t) / te)) t = (-p0) * exp ((-t) / te) / te := by
  have hder : HasDerivAt (fun t ↦ p0 * exp ((-t) / te)) _ t :=
    ((hasDerivAt_id' _).fun_neg.div_const te).exp.const_mul p0
  rw [hder.deriv]
  ring

/-- If the occupancy at the end of an on phase is (1 − A)/(1 − AB), one off phase followed by one on phase brings it back to the same value. -/
theorem end_of_stress_occupancy_repeats_after_one_cycle (A B : ℝ) (hA : 0 < A) (hB : 0 < B) (hne : 1 - A * B ≠ 0) :
    1 - A + A * B * (1 - A) / (1 - A * B) = (1 - A) / (1 - A * B) := by
  field_simp
  ring

/-- The occupancy at the start of the on phase in the periodic state, B(1 − A)/(1 − AB) with A = exp(−u) and B = exp(−v), equals (exp(u) − 1)/(exp(u + v) − 1). -/
theorem start_of_stress_occupancy_eq_growing_exponential_form (u v : ℝ) (hu : 0 < u) (hv : 0 < v) (hne : 1 - exp ((-u) - v) ≠ 0)
    (hne1 : exp (u + v) - 1 ≠ 0) :
    exp (-v) * (1 - exp (-u)) / (1 - exp ((-u) - v)) = (exp u - 1) / (exp (u + v) - 1) := by
  simp only [Real.exp_add, Real.exp_sub, Real.exp_neg]
  field_simp

/-- The time-averaged capture rate d/tc, divided by the sum of the time-averaged capture and emission rates, equals 1/(1 + (1 − d) tc/(d te)). -/
theorem capture_share_of_averaged_rates_eq_duty_form (tc te d : ℝ) (htc : 0 < tc) (hte : 0 < te) (hd : 0 < d)
    (hne : d / tc + (1 - d) / te ≠ 0) (hne1 : 1 + (1 - d) * tc / (d * te) ≠ 0) :
    d / tc / (d / tc + (1 - d) / te) = 1 / (1 + (1 - d) * tc / (d * te)) := by
  field_simp

end OccupancyOfAHoleTrapUnder
